import Mathlib

/-!
# Steady states of a two-level impact ionisation model

A compensated n-type semiconductor has N_D donors and N_A acceptors per volume, N = N_D − N_A > 0. Free electrons impact-ionise the donors' ground and excited levels (coefficients X₁, X₁*) and are captured into the excited level (coefficient T), which decays to the ground level at rate T*. Thermal processes are neglected, all acceptors are charged, and neutrality holds locally.

x and w are the densities of free and excited-level electrons divided by N; u = X₁/T, v = X₁*/T, k = N_A/N, t = T*/(TN). fx and fw are the derivatives of x and w with respect to θ = TN·time. ws is the w at which fx + fw = 0 for given x. Fb is the balance function, whose zeros at x > 0 are the conducting steady states; cA, cB and −cC are its coefficients of 1, x and x².
-/

open Real

namespace SteadyStatesOfATwoLevel

/-- The rates of change of the scaled free and excited-level densities add up to u·x·(1 − x − w) − t·w, which is ground-level impact ionisation minus decay of the excited level. -/
theorem sum_of_free_and_excited_rates (x w u v k t fw fx : ℝ) (hx : 0 < x) (hw : 0 < w) (hu : 0 < u) (hv : 0 < v) (hk : 0 < k)
    (ht : 0 < t) (efw : fw = x * (k + x) - v * x * w - t * w)
    (efx : fx = x * (u * (1 - x - w) + v * w - k - x)) :
    fx + fw = u * x * (1 - x - w) - t * w := by
  subst efx efw
  ring

/-- At the excited-level density ws = u·x·(1 − x)/(t + u·x), impact ionisation from the ground level equals decay from the excited level. -/
theorem excited_density_balances_ionisation_and_decay (x u t ws : ℝ) (hx : 0 < x) (hu : 0 < u) (ht : 0 < t)
    (ews : ws = u * x * (1 - x) / (t + u * x)) :
    u * x * (1 - x - ws) = t * ws := by
  subst ews
  field_simp
  ring

/-- With the excited-level density set to ws, the rate of change of the scaled free density equals x·Fb/(t + u·x). -/
theorem free_electron_rate_at_balanced_excited_density (x u v k t Fb ws : ℝ) (hx : 0 < x) (hu : 0 < u) (hv : 0 < v) (hk : 0 < k) (ht : 0 < t)
    (eFb : Fb = (1 - x) * u * (t + v * x) - (k + x) * (t + u * x))
    (ews : ws = u * x * (1 - x) / (t + u * x)) :
    x * (u * (1 - x - ws) + v * ws - k - x) = x * Fb / (t + u * x) := by
  subst ews eFb
  field_simp
  ring

/-- The balance function Fb is the quadratic cA + cB·x − cC·x² in the scaled free density, with cA = t·(u − k), cB = u·(v − t − k) − t and cC = u·(v + 1). -/
theorem balance_function_is_quadratic_in_free_density (x u v k t Fb cA cB cC : ℝ) (hx : 0 < x) (hu : 0 < u) (hv : 0 < v) (hk : 0 < k)
    (ht : 0 < t) (eFb : Fb = (1 - x) * u * (t + v * x) - (k + x) * (t + u * x))
    (ecA : cA = t * (u - k)) (ecB : cB = u * (v - t - k) - t) (ecC : cC = u * (v + 1)) :
    Fb = cA + cB * x - cC * x ^ 2 := by
  subst ecC ecB ecA eFb
  ring

/-- At the threshold u = k, the linear coefficient cB of the balance function equals u·(v − u) − t·(1 + u). -/
theorem linear_coefficient_at_threshold (u v t : ℝ) (hu : 0 < u) (hv : 0 < v) (ht : 0 < t) :
    u * (v - t - u) - t = u * (v - u) - t * (1 + u) := by
  ring

end SteadyStatesOfATwoLevel
